import Mathlib

/-!
# Stream functions and particle trajectories in Coulomb capture by a charged fibre

A long, isolated, charged round fibre of radius b attracts oppositely charged, inertia-free particles from a steady, incompressible gas stream with upstream speed u. The polar coordinates are r (distance from the axis) and t (angle from the downstream direction). Particles move with the gas velocity plus the radial drift −k/(2πr), where k = B|qλ|/ε₀, with mobility B, particle charge q, fibre charge per length λ and permittivity ε₀. The gas has stream function u·f(r)·sin t, with profile f = r − b²/r (ideal flow) or f = r(1 − b²/r²)² (gas at rest on the surface). The particle stream function is Ψ = u·f(r)·sin t − kt/(2π), and the radial particle velocity is (1/r)∂Ψ/∂t. Particles follow curves of constant Ψ; the one reaching the fibre at angle t0 obeys f(r) = (k/(2πu))·(t − t0)/sin t.
-/

open Real

namespace StreamFunctionsAndParticleTrajectoriesIn

/-- The profile f(r) = r(1 − b²/r²)² of the flow with gas at rest on the fibre surface has the derivative (1 − b²/r²)(1 + 3b²/r²) with respect to r. -/
theorem no_slip_profile_radial_derivative (r b : ℝ) (hr : 0 < r) (hb : 0 < b) :
    deriv (fun r ↦ r * (1 - b ^ 2 / r ^ 2) ^ 2) r = (1 - b ^ 2 / r ^ 2) * (1 + 3 * b ^ 2 / r ^ 2) := by
  have hder : HasDerivAt (fun r ↦ r * (1 - b ^ 2 / r ^ 2) ^ 2) _ r :=
    (hasDerivAt_id' _).fun_mul ((((hasDerivAt_const _ (b ^ 2)).fun_div ((hasDerivAt_id' _).fun_pow 2) (by positivity)).const_sub 1).fun_pow 2)
  rw [hder.deriv]
  grind

/-- For the ideal flow f = r − b²/r, the radial particle velocity (1/r)∂Ψ/∂t equals the radial gas velocity u(1 − b²/r²)·cos t plus the electric drift −k/(2πr). -/
theorem radial_particle_velocity_in_ideal_flow (r b k u t : ℝ) (hr : 0 < r) (hb : 0 < b) (hk : 0 < k) (hu : 0 < u) (ht : 0 < t) :
    deriv (fun t ↦ u * (r - b ^ 2 / r) * sin t - k * t / (2 * π)) t / r = u * (1 - b ^ 2 / r ^ 2) * cos t - k / (2 * π * r) := by
  have hder : HasDerivAt (fun t ↦ u * (r - b ^ 2 / r) * sin t - k * t / (2 * π)) _ t :=
    ((hasDerivAt_id' _).sin.const_mul (u * (r - b ^ 2 / r))).fun_sub (((hasDerivAt_id' _).const_mul k).div_const (2 * π))
  rw [hder.deriv]
  field_simp

/-- For positive angles t and t0 with sin t ≠ 0, the factor (t − t0)/sin t in the trajectory equation has the derivative (sin t − (t − t0)·cos t)/sin² t with respect to t. -/
theorem trajectory_angular_factor_derivative (t t0 : ℝ) (ht : 0 < t) (ht0 : 0 < t0) (hne : sin t ≠ 0) (hne1 : (sin t) ^ 2 ≠ 0) :
    deriv (fun t ↦ (t - t0) / sin t) t = (sin t - (t - t0) * cos t) / (sin t) ^ 2 := by
  have hder : HasDerivAt (fun t ↦ (t - t0) / sin t) _ t :=
    ((hasDerivAt_id' _).sub_const t0).fun_div (hasDerivAt_id' _).sin hne
  rw [hder.deriv]
  ring

end StreamFunctionsAndParticleTrajectoriesIn
